import Mathlib

/-!
# Triad sums and column-pair sums of the Wigner 6j symbol

The Wigner 6j symbol {a b c; d e f}, with upper row a, b, c and lower row d, e, f, describes the recoupling of three angular momenta a, b, d to a total e, with intermediate momenta c (from a and b) and f (from b and d). All are measured in units of ħ. In the theorems the six entries are positive real numbers; integer or half-integer values and triangle inequalities are not assumed.

The four triads of the symbol have the sums A1 = a + b + c, A2 = a + e + f, A3 = b + d + f and A4 = c + d + e. The three column-pair sums, each omitting one column, are B1 = b + c + e + f, B2 = a + c + d + f and B3 = a + b + d + e.
-/

open Real

namespace TriadSumsAndColumnPairSums

/-- The four triad sums of a 6j symbol with positive entries add up to twice the sum of its six entries. -/
theorem triad_sums_add_to_twice_sum_of_entries (a b c d e f A1 A2 A3 A4 : ℝ) (ha : 0 < a) (hb : 0 < b) (hc : 0 < c) (hd : 0 < d)
    (he : 0 < e) (hf : 0 < f) (eA1 : A1 = a + b + c) (eA2 : A2 = a + e + f)
    (eA3 : A3 = b + d + f) (eA4 : A4 = c + d + e) :
    A1 + A2 + A3 + A4 = 2 * (a + b + c + d + e + f) := by
  subst eA4 eA3 eA2 eA1
  ring

/-- The three column-pair sums of a 6j symbol with positive entries add up to twice the sum of its six entries. -/
theorem column_pair_sums_add_to_twice_sum_of_entries (a b c d e f B1 B2 B3 : ℝ) (ha : 0 < a) (hb : 0 < b) (hc : 0 < c) (hd : 0 < d)
    (he : 0 < e) (hf : 0 < f) (eB1 : B1 = b + c + e + f) (eB2 : B2 = a + c + d + f)
    (eB3 : B3 = a + b + d + e) :
    B1 + B2 + B3 = 2 * (a + b + c + d + e + f) := by
  subst eB3 eB2 eB1
  ring

end TriadSumsAndColumnPairSums
